import Mathlib

/-!
# Tunnelling through a single trap: stationary current and conductance peaks

Electrons tunnel elastically between two metal electrodes through a trap in an insulating film. Its sharp level has degeneracy gs, holds at most one electron, and obeys a rate equation. G1, G2 are the bias-independent tunnelling rates to the injecting (1) and collecting (2) electrodes; f1, f2 (also fcol) are their Fermi occupations at the level. Ps is the trap's stationary occupation probability, Ds its denominator. Es is the level's zero-bias height above the Fermi level, Vs the voltage times the elementary charge, th the thermal energy kT, and bs the trap's distance from electrode 1 divided by the film thickness. For Es ≫ th, the conductance peaks at bs·Vs = Es − th·ln(lams). For two independent traps differing only in level energy, by δE, As = cosh(δE/(2·th)) and Cs = cosh z, where z is bs·Vs/th measured from the midpoint of their peaks.
-/

open Real

namespace TunnellingThroughASingleTrapStationary

/-- At the occupation Ps = gs·(G1·f1 + G2·f2)/Ds, the net flow of electrons from electrode 1 into the trap equals the net flow from the trap into electrode 2. -/
theorem stationary_occupation_balances_flows (G1 G2 gs f1 f2 Ds Ps : ℝ) (hG1 : 0 < G1) (hG2 : 0 < G2) (hgs : 0 < gs) (hf1 : 0 < f1)
    (hf2 : 0 < f2) (hne : Ds ≠ 0)
    (eDs : Ds = G1 * (1 + (gs - 1) * f1) + G2 * (1 + (gs - 1) * f2))
    (ePs : Ps = gs * (G1 * f1 + G2 * f2) / Ds) :
    G1 * (gs * f1 * (1 - Ps) - (1 - f1) * Ps) = (-G2) * (gs * f2 * (1 - Ps) - (1 - f2) * Ps) := by
  subst ePs eDs
  grind

/-- In the stationary state, the probability 1 − Ps that the trap is empty equals [G1·(1 − f1) + G2·(1 − f2)]/Ds. -/
theorem stationary_probability_of_empty_trap (G1 G2 gs f1 f2 Ds Ps : ℝ) (hG1 : 0 < G1) (hG2 : 0 < G2) (hgs : 0 < gs) (hf1 : 0 < f1)
    (hf2 : 0 < f2) (hne : Ds ≠ 0)
    (eDs : Ds = G1 * (1 + (gs - 1) * f1) + G2 * (1 + (gs - 1) * f2))
    (ePs : Ps = gs * (G1 * f1 + G2 * f2) / Ds) :
    1 - Ps = (G1 * (1 - f1) + G2 * (1 - f2)) / Ds := by
  subst ePs eDs
  grind

/-- At the stationary occupation, the net flow of electrons from electrode 1 into the trap is gs·G1·G2·(f1 − f2)/Ds. -/
theorem stationary_electron_flow_through_trap (G1 G2 gs f1 f2 Ds Ps : ℝ) (hG1 : 0 < G1) (hG2 : 0 < G2) (hgs : 0 < gs) (hf1 : 0 < f1)
    (hf2 : 0 < f2) (hne : Ds ≠ 0)
    (eDs : Ds = G1 * (1 + (gs - 1) * f1) + G2 * (1 + (gs - 1) * f2))
    (ePs : Ps = gs * (G1 * f1 + G2 * f2) / Ds) :
    G1 * (gs * f1 * (1 - Ps) - (1 - f1) * Ps) = gs * G1 * G2 * (f1 - f2) / Ds := by
  subst ePs eDs
  grind

/-- In units of the thermal energy, the level's heights above the two Fermi levels, u₁ = (Es − bs·Vs)/th and u₂ = (Es + (1 − bs)·Vs)/th, satisfy u₂ = Es/(bs·th) − (1 − bs)·u₁/bs. -/
theorem level_height_above_collector_from_height_above_injector (Es Vs th bs : ℝ) (hEs : 0 < Es) (hVs : 0 < Vs) (hth : 0 < th) (hbs : 0 < bs) :
    (Es + (1 - bs) * Vs) / th = Es / (bs * th) - (1 - bs) * ((Es - bs * Vs) / th) / bs := by
  field_simp
  ring

/-- The derivative with respect to Vs of the collecting electrode's Fermi occupation at the trap level, multiplied by th, equals −(1 − bs)·fcol·(1 − fcol). -/
theorem bias_derivative_of_collector_occupation (Es Vs th bs fcol : ℝ) (hEs : 0 < Es) (hVs : 0 < Vs) (hth : 0 < th) (hbs : 0 < bs)
    (efcol : fcol = 1 / (1 + exp ((Es + (1 - bs) * Vs) / th))) :
    th * deriv (fun Vs ↦ 1 / (1 + exp ((Es + (1 - bs) * Vs) / th))) Vs = (-(1 - bs)) * fcol * (1 - fcol) := by
  subst efcol
  have hder : HasDerivAt (fun Vs ↦ 1 / (1 + exp ((Es + (1 - bs) * Vs) / th))) _ Vs :=
    (hasDerivAt_const _ 1).fun_div (((((hasDerivAt_id' _).const_mul (1 - bs)).const_add Es).div_const th).exp.const_add 1) (by positivity)
  rw [hder.deriv]
  field_simp
  ring

/-- The conductance line shape of two traps, written as (1 + Cs·As)/(Cs + As)², has the derivative (As² − 2 − As·Cs)/(Cs + As)³ with respect to Cs. -/
theorem derivative_of_two_trap_line_shape (As Cs : ℝ) (hAs : 0 < As) (hCs : 0 < Cs) :
    deriv (fun Cs ↦ (1 + Cs * As) / (Cs + As) ^ 2) Cs = (As ^ 2 - 2 - As * Cs) / (Cs + As) ^ 3 := by
  have hder : HasDerivAt (fun Cs ↦ (1 + Cs * As) / (Cs + As) ^ 2) _ Cs :=
    (((hasDerivAt_id' _).mul_const As).const_add 1).fun_div (((hasDerivAt_id' _).add_const As).fun_pow 2) (by positivity)
  rw [hder.deriv]
  field_simp
  ring

/-- The factor lams = (gs·G1 + G2)/(G1 + G2) in the peak position equals 1 + (gs − 1)·G1/(G1 + G2). -/
theorem peak_shift_factor_from_degeneracy_and_rate_fraction (G1 G2 gs lams : ℝ) (hG1 : 0 < G1) (hG2 : 0 < G2) (hgs : 0 < gs)
    (elams : lams = (gs * G1 + G2) / (G1 + G2)) :
    lams = 1 + (gs - 1) * G1 / (G1 + G2) := by
  subst elams
  field_simp
  ring

end TunnellingThroughASingleTrapStationary
